import Mathlib

/-!
# Diffusion of a photoacid in a glass with microvoids

A photoacid diffuses in a molecular-glass resist film, partly dissolved between the glass molecules and partly held in microvoids. Concentrations count molecules per volume of film. The two populations are in local equilibrium: at dissolved concentration x, the void concentration is k·x/(1 + a·x), with k a pure number, a a volume and k/a the void capacity. The slope of this isotherm, the derivative of the void concentration with respect to x, is sig.

Each population flows down its own gradient, and acid in voids has f times the diffusivity of dissolved acid. The effective diffusivity relates the total flux to the gradient of the total concentration.

The scaled total w is a times the total concentration, and rad is the square root in the solution of the isotherm for a·x. For immobile void acid (f = 0), ratio is the effective diffusivity divided by that of dissolved acid.
-/

open Real

namespace DiffusionOfAPhotoacidInA

/-- The derivative of the void concentration k·x/(1 + a·x) with respect to the dissolved concentration x is k/(1 + a·x)². -/
theorem deriv_void_concentration_wrt_dissolved (x k a sig : ℝ) (hx : 0 < x) (hk : 0 < k) (ha : 0 < a) (esig : sig = k / (1 + a * x) ^ 2) :
    deriv (fun x ↦ k * x / (1 + a * x)) x = sig := by
  subst esig
  have hder : HasDerivAt (fun x ↦ k * x / (1 + a * x)) _ x :=
    ((hasDerivAt_id' _).const_mul k).fun_div (((hasDerivAt_id' _).const_mul a).const_add 1) (by positivity)
  rw [hder.deriv]
  ring

/-- Let c be the void concentration k·x/(1 + a·x). The derivative of x + f·c divided by the derivative of x + c, both with respect to x, equals (1 + f·k/(1 + a·x)²)/(1 + k/(1 + a·x)²), the effective diffusivity relative to that of dissolved acid. -/
theorem effective_diffusivity_ratio_of_mobile_void_acid (x k a f : ℝ) (hx : 0 < x) (hk : 0 < k) (ha : 0 < a) (hf : 0 < f)
    (hne : deriv (fun x ↦ x + k * x / (1 + a * x)) x ≠ 0) :
    deriv (fun x ↦ x + f * (k * x / (1 + a * x))) x / deriv (fun x ↦ x + k * x / (1 + a * x)) x = (1 + f * k / (1 + a * x) ^ 2) / (1 + k / (1 + a * x) ^ 2) := by
  have hder1 : HasDerivAt (fun x ↦ x + f * (k * x / (1 + a * x))) _ x :=
    (hasDerivAt_id' _).fun_add ((((hasDerivAt_id' _).const_mul k).fun_div (((hasDerivAt_id' _).const_mul a).const_add 1) (by positivity)).const_mul f)
  have hder2 : HasDerivAt (fun x ↦ x + k * x / (1 + a * x)) _ x :=
    (hasDerivAt_id' _).fun_add (((hasDerivAt_id' _).const_mul k).fun_div (((hasDerivAt_id' _).const_mul a).const_add 1) (by positivity))
  rw [hder1.deriv, hder2.deriv]
  ring

/-- The scaled dissolved concentration, written as (w − 1 − k + √((1 + k − w)² + 4w))/2, has the derivative (1 + (w + 1 − k)/rad)/2 with respect to the scaled total w. -/
theorem deriv_scaled_dissolved_concentration_wrt_scaled_total (k w rad ratio : ℝ) (hk : 0 < k) (hw : 0 < w) (hne : rad ≠ 0)
    (erad : rad = √((1 + k - w) ^ 2 + 4 * w)) (eratio : ratio = (1 + (w + 1 - k) / rad) / 2) :
    deriv (fun w ↦ (w - 1 - k + √((1 + k - w) ^ 2 + 4 * w)) / 2) w = ratio := by
  subst eratio erad
  have hder : HasDerivAt (fun w ↦ (w - 1 - k + √((1 + k - w) ^ 2 + 4 * w)) / 2) _ w :=
    ((((hasDerivAt_id' _).sub_const 1).sub_const k).fun_add (((((hasDerivAt_id' _).const_sub (1 + k)).fun_pow 2).fun_add ((hasDerivAt_id' _).const_mul 4)).sqrt (by positivity))).div_const 2
  rw [hder.deriv]
  ring

end DiffusionOfAPhotoacidInA
